import Mathlib

/-!
# Nuclear stopping of an ion: collision energy, cross-section prefactor and a substitution in the scattering integral

An ion of mass mA, speed v and laboratory energy EE = mA·v²/2 collides elastically, classically and non-relativistically with a free target atom of mass mB at rest. At separation r they repel with the screened Coulomb energy (KK/r)·φ(r/aa). Here φ is the screening function, aa the screening length, and KK = Z₁Z₂e², with atomic numbers Z₁, Z₂ and e² the squared elementary charge divided by 4πε₀.

The largest fraction of EE transferable in one collision is γ = 4·mA·mB/(mA + mB)². The reduced energy is ε = aa·mB·EE/(KK·(mA + mB)). For randomly placed target atoms, the nuclear stopping cross-section is π·aa²·γ·EE/ε times a dimensionless reduced stopping sₙ(ε).

In the integral for the deflection angle, x is the distance of closest approach divided by aa, and t is the integration variable introduced by r/aa = x/cos t.
-/

open Real

namespace NuclearStoppingOfAnIonCollision

/-- The ion's laboratory kinetic energy minus the kinetic energy of the centre-of-mass motion, that is, the energy of relative motion, is the fraction mB/(mA + mB) of the laboratory energy. -/
theorem lab_energy_minus_centre_of_mass_energy (mA mB v : ℝ) (hmA : 0 < mA) (hmB : 0 < mB) (hv : 0 < v) :
    mA * v ^ 2 / 2 - (mA + mB) * (mA * v / (mA + mB)) ^ 2 / 2 = mB / (mA + mB) * (mA * v ^ 2 / 2) := by
  field_simp
  ring

/-- The factor π·aa²·γ·EE/ε that multiplies the reduced stopping in the nuclear stopping cross-section equals 4π·aa·KK·mA/(mA + mB), which does not contain the ion's energy. -/
theorem stopping_prefactor_independent_of_energy (mA mB aa KK EE : ℝ) (hmA : 0 < mA) (hmB : 0 < mB) (haa : 0 < aa) (hKK : 0 < KK)
    (hEE : 0 < EE) :
    π * aa ^ 2 * (4 * mA * mB / (mA + mB) ^ 2) * EE / (aa * mB * EE / (KK * (mA + mB))) = 4 * π * aa * KK * mA / (mA + mB) := by
  field_simp

/-- For positive x and t with cos t ≠ 0, the derivative of the reduced separation x/cos t with respect to t, divided by the square of that separation, equals (sin t)/x. -/
theorem reduced_separation_derivative_over_its_square (x t : ℝ) (hx : 0 < x) (ht : 0 < t) (hne : (x / cos t) ^ 2 ≠ 0) (hne1 : cos t ≠ 0) :
    deriv (fun t ↦ x / cos t) t / (x / cos t) ^ 2 = sin t / x := by
  have hder : HasDerivAt (fun t ↦ x / cos t) _ t :=
    (hasDerivAt_const _ x).fun_div (hasDerivAt_id' _).cos hne1
  rw [hder.deriv]
  field_simp
  ring

end NuclearStoppingOfAnIonCollision
